import Mathlib

/-!
# Thermal runaway of a thermally activated resistor at fixed voltage

An ohmic resistor is held at fixed voltage V and loses heat to a sink through a constant thermal resistance R. Its conductance is G₀·exp(−w/T), where T is its uniform absolute temperature and w is the activation energy divided by the Boltzmann constant. B is the absolute temperature of the sink. Equating electrical power and heat flow gives the steady states V²·R·G₀ = (T − B)·exp(w/T); the right-hand side is called the drive function. The electrothermal loop gain is w·(T − B)/T².

In the last theorem the sink temperature is written Bs = w·(1 − s²)/4, so that s = √(1 − 4·Bs/w), and Tcs = w·(1 − s)/2 is the temperature at which runaway begins when the voltage is raised slowly from zero.
-/

open Real

namespace ThermalRunawayOfAThermallyActivated

/-- The derivative of the drive function with respect to the resistor temperature T is exp(w/T) times one minus the loop gain. -/
theorem deriv_drive_function_eq_exp_mul_one_sub_loop_gain (T B w : ℝ) (hT : 0 < T) (hB : 0 < B) (hw : 0 < w) :
    deriv (fun T ↦ (T - B) * exp (w / T)) T = exp (w / T) * (1 - w * (T - B) / T ^ 2) := by
  have hder : HasDerivAt (fun T ↦ (T - B) * exp (w / T)) _ T :=
    ((hasDerivAt_id' _).sub_const B).fun_mul ((hasDerivAt_const _ w).fun_div (hasDerivAt_id' _) (by positivity)).exp
  rw [hder.deriv]
  ring

/-- The derivative of the loop gain with respect to the resistor temperature T is w·(2B − T)/T³. -/
theorem deriv_loop_gain_wrt_temperature (T B w : ℝ) (hT : 0 < T) (hB : 0 < B) (hw : 0 < w) :
    deriv (fun T ↦ w * (T - B) / T ^ 2) T = w * (2 * B - T) / T ^ 3 := by
  have hder : HasDerivAt (fun T ↦ w * (T - B) / T ^ 2) _ T :=
    (((hasDerivAt_id' _).sub_const B).const_mul w).fun_div ((hasDerivAt_id' _).fun_pow 2) (by positivity)
  rw [hder.deriv]
  field_simp
  ring

/-- When the resistor is at twice the absolute temperature of the sink, the loop gain equals w/(4B). -/
theorem loop_gain_at_twice_sink_temperature (B w : ℝ) (hB : 0 < B) (hw : 0 < w) :
    w * (2 * B - B) / (2 * B) ^ 2 = w / (4 * B) := by
  field_simp
  ring

/-- At the resistor temperature Tcs, with the sink at Bs, the loop gain equals one. -/
theorem loop_gain_eq_one_at_runaway_temperature (w s Bs Tcs : ℝ) (hw : 0 < w) (hs : 0 < s) (hne : Tcs ^ 2 ≠ 0)
    (eBs : Bs = w * (1 - s ^ 2) / 4) (eTcs : Tcs = w * (1 - s) / 2) :
    w * (Tcs - Bs) / Tcs ^ 2 = 1 := by
  subst eTcs eBs
  grind

end ThermalRunawayOfAThermallyActivated
